import Mathlib

/-!
# Sensitivity of the conductivity curve of a trace strong acid to the ionic conductivities

Water carries a trace of a fully dissociated strong acid at concentration c, with no other ions present and activity coefficients set to one. LH, LO and LA are the constant molar ionic conductivities of H⁺, OH⁻ and the acid anion. With Kw the ion product of water and x = c/(2√Kw), the conductivity divided by that of pure water is √(1 + x²) + r·x, where r = (LH − LO + 2·LA)/(LH + LO). The dimensionless shape parameter r is thus the initial slope of this relative conductivity against x. The theorems concern the derivatives of r with respect to LO and LH, each taken at zero with the other two conductivities held fixed and positive.
-/

open Real

namespace SensitivityOfTheConductivityCurveOf

/-- The derivative of the shape parameter r with respect to the hydroxide conductivity LO, taken at LO = 0, is −2(LH + LA)/LH². -/
theorem deriv_shape_parameter_at_zero_hydroxide_conductivity (LH LA : ℝ) (hLH : 0 < LH) (hLA : 0 < LA) (hne : LH + 0 ≠ 0) :
    deriv (fun LO ↦ (LH - LO + 2 * LA) / (LH + LO)) 0 = (-2) * (LH + LA) / LH ^ 2 := by
  have hder : HasDerivAt (fun LO ↦ (LH - LO + 2 * LA) / (LH + LO)) _ 0 :=
    (((hasDerivAt_id' _).const_sub LH).add_const (2 * LA)).fun_div ((hasDerivAt_id' _).const_add LH) (by positivity)
  rw [hder.deriv]
  ring

/-- The derivative of the shape parameter r with respect to the H⁺ conductivity LH, taken at LH = 0, is 2(LO − LA)/LO². -/
theorem deriv_shape_parameter_at_zero_hydrogen_ion_conductivity (LO LA : ℝ) (hLO : 0 < LO) (hLA : 0 < LA) (hne : 0 + LO ≠ 0) :
    deriv (fun LH ↦ (LH - LO + 2 * LA) / (LH + LO)) 0 = 2 * (LO - LA) / LO ^ 2 := by
  have hder : HasDerivAt (fun LH ↦ (LH - LO + 2 * LA) / (LH + LO)) _ 0 :=
    (((hasDerivAt_id' _).sub_const LO).add_const (2 * LA)).fun_div ((hasDerivAt_id' _).add_const LO) (by positivity)
  rw [hder.deriv]
  ring

end SensitivityOfTheConductivityCurveOf
